import Mathlib

/-!
# Breathing frequency of electrons in a harmonic trap: steps of the sum-rule bound

Nonrelativistic electrons in a three-dimensional isotropic harmonic trap of frequency ω₀ repel each other by Coulomb's law. Ts, Vs and Ws are the ground-state kinetic, trap and Coulomb energies, all taken positive. Scaling the ground state's lengths by exp(−eta), keeping it normalised, gives the energy Ts·exp(2·eta) + Vs·exp(−2·eta) + Ws·exp(eta). Its stationarity at eta = 0 is the virial theorem, Ts = Vs − Ws/2.

Sum rules give the breathing frequency ω_b, a weighted root mean square of the monopole excitation frequencies and thus an upper bound on the lowest, as ω_b²/ω₀² = 3 + Ts/Vs.

Vcs is the centre-of-mass part of the trap energy and y = Vs − Vcs is the relative motion's part, both positive. The centre-of-mass excitation at 2ω₀ carries the weight p = Vcs/(Vcs + y). These physical relations are premises; the theorems verify calculus and algebra steps.
-/

open Real

namespace BreathingFrequencyOfElectronsInA

/-- The derivative of the scaled state's energy with respect to eta, at eta = 0, equals 2·Ts − 2·Vs + Ws. -/
theorem scaled_energy_derivative_eq_virial_expression (Ts Vs Ws : ℝ) (hTs : 0 < Ts) (hVs : 0 < Vs) (hWs : 0 < Ws) :
    deriv (fun eta ↦ Ts * exp (2 * eta) + Vs * exp ((-2) * eta) + Ws * exp eta) 0 = 2 * Ts - 2 * Vs + Ws := by
  have hder : HasDerivAt (fun eta ↦ Ts * exp (2 * eta) + Vs * exp ((-2) * eta) + Ws * exp eta) _ 0 :=
    ((((hasDerivAt_id' _).const_mul 2).exp.const_mul Ts).fun_add (((hasDerivAt_id' _).const_mul (-2)).exp.const_mul Vs)).fun_add ((hasDerivAt_id' _).exp.const_mul Ws)
  rw [hder.deriv]
  simp
  ring

/-- With the virial value Vs − Ws/2 inserted for the kinetic energy, the expression 3 + Ts/Vs for ω_b²/ω₀² equals 4 − Ws/(2·Vs). -/
theorem breathing_ratio_in_terms_of_coulomb_energy (Vs Ws : ℝ) (hVs : 0 < Vs) (hWs : 0 < Ws) :
    3 + (Vs - Ws / 2) / Vs = 4 - Ws / (2 * Vs) := by
  field_simp
  ring

/-- Subtracting the centre-of-mass contribution 4p from 3 + Ts/(Vcs + y) and dividing by the remaining weight 1 − p, assumed nonzero, gives 3 + (Ts − Vcs)/y. -/
theorem breathing_ratio_without_centre_of_mass (y Ts Vcs : ℝ) (hy : 0 < y) (hTs : 0 < Ts) (hVcs : 0 < Vcs)
    (hne : 1 - Vcs / (Vcs + y) ≠ 0) :
    (3 + Ts / (Vcs + y) - 4 * Vcs / (Vcs + y)) / (1 - Vcs / (Vcs + y)) = 3 + (Ts - Vcs) / y := by
  grind

end BreathingFrequencyOfElectronsInA
